import Mathlib

/-!
# Cranking moment of inertia of free fermions in a rotating harmonic trap

Non-interacting, spin-polarised fermions (Li-6) at zero temperature occupy a harmonic trap turning about its x axis at a small rate Ω. The moment of inertia I is defined by ⟨Lx⟩ = IΩ to first order in Ω. The transverse angular trap frequencies wy and wz are positive and unequal. Sy is the sum of ny + ½ over occupied orbitals, where ny is the oscillator quantum number along y; Sz is the same sum along z. With ħ = 1, the cranking formula, taken here as a premise, is

I = [(wy + wz)²(Sz − Sy)/(wy − wz) + (wy − wz)²(Sy + Sz)/(wy + wz)]/(2·wy·wz).

Each theorem's left side is this expression with Sz written in terms of Sy. For atomic mass m, the cloud's second moments are Y = mΣ⟨y²⟩ = Sy/wy and Z = mΣ⟨z²⟩ = Sz/wz.
-/

open Real

namespace CrankingMomentOfInertiaOfFree

/-- For closed shells, Sz = Sy, the cranking expression equals Sy·(wy − wz)²/(wy·wz·(wy + wz)). -/
theorem closed_shell_cranking_moment (wy wz Sy : ℝ) (hwy : 0 < wy) (hwz : 0 < wz) (hSy : 0 < Sy) (hne : wy - wz ≠ 0) :
    ((wy + wz) ^ 2 * (Sy - Sy) / (wy - wz) + (wy - wz) ^ 2 * (Sy + Sy) / (wy + wz)) / (2 * wy * wz) = Sy * (wy - wz) ^ 2 / (wy * wz * (wy + wz)) := by
  field_simp
  ring

/-- For closed shells, Sz = Sy, the cranking expression equals Sy·(1/wy − 1/wz)²/(1/wy + 1/wz). This is the irrotational moment (Y − Z)²/(Y + Z) with Y = Sy/wy and Z = Sy/wz. -/
theorem closed_shell_cranking_moment_eq_irrotational (wy wz Sy : ℝ) (hwy : 0 < wy) (hwz : 0 < wz) (hSy : 0 < Sy) (hne : wy - wz ≠ 0) :
    ((wy + wz) ^ 2 * (Sy - Sy) / (wy - wz) + (wy - wz) ^ 2 * (Sy + Sy) / (wy + wz)) / (2 * wy * wz) = Sy * (1 / wy - 1 / wz) ^ 2 / (1 / wy + 1 / wz) := by
  field_simp
  ring

/-- With Sz = wy·Sy/wz, that is, under the equilibrium condition wy·Sy = wz·Sz with wy ≠ wz, the cranking expression equals Sy/wy + Sy·wy/wz². This is the rigid moment Y + Z for that value of Sz. -/
theorem cranking_moment_eq_rigid_under_equilibrium_condition (wy wz Sy : ℝ) (hwy : 0 < wy) (hwz : 0 < wz) (hSy : 0 < Sy) (hne : wy - wz ≠ 0) :
    ((wy + wz) ^ 2 * (wy * Sy / wz - Sy) / (wy - wz) + (wy - wz) ^ 2 * (Sy + wy * Sy / wz) / (wy + wz)) / (2 * wy * wz) = Sy / wy + Sy * wy / wz ^ 2 := by
  field_simp
  ring

end CrankingMomentOfInertiaOfFree
